import Mathlib

/-!
# Radial stress in a pressurised thick-walled tube, and a regrouping of the elastic energy

A tube with inner radius a and outer radius b carries the pressure p inside and q outside. Its wall is a homogeneous, isotropic, linearly elastic solid with small strains and Lamé constants lam and mu. Tensile stress counts as positive. At the distance r from the axis, the radial displacement is u = k1·r + k2/r with constants k1 and k2, the uniform axial strain is ez, and srr is the radial stress given by Hooke's law.

The last theorem is not tied to this tube. It concerns an isotropic, linearly elastic solid with Poisson's ratio nu under three tensile principal stresses s1, q1 and t0, all positive. Its left-hand side is the elastic energy density multiplied by twice Young's modulus.
-/

open Real

namespace RadialStressInAPressurisedThick

/-- For the displacement k1·r + k2/r, Hooke's law gives a radial stress made of the uniform part 2(lam + mu)·k1 + lam·ez minus the term 2·mu·k2/r². -/
theorem radial_stress_from_displacement (r k1 k2 lam mu ez u srr : ℝ) (hr : 0 < r) (hk1 : 0 < k1) (hk2 : 0 < k2) (hlam : 0 < lam)
    (hmu : 0 < mu) (hez : 0 < ez) (eu : u = k1 * r + k2 / r)
    (esrr : srr = lam * (deriv (fun r ↦ k1 * r + k2 / r) r + u / r + ez) + 2 * mu * deriv (fun r ↦ k1 * r + k2 / r) r) :
    srr = 2 * (lam + mu) * k1 + lam * ez - 2 * mu * k2 / r ^ 2 := by
  subst esrr eu
  have hder : HasDerivAt (fun r ↦ k1 * r + k2 / r) _ r :=
    ((hasDerivAt_id' _).const_mul k1).fun_add ((hasDerivAt_const _ k2).fun_div (hasDerivAt_id' _) (by positivity))
  rw [hder.deriv]
  field_simp
  ring

/-- The radial stress A − B/r², with A = (p·a² − q·b²)/(b² − a²) and B = (p − q)·a²·b²/(b² − a²), equals −p at the inner radius a. -/
theorem lame_radial_stress_at_inner_radius (a b p q : ℝ) (ha : 0 < a) (hb : 0 < b) (hp : 0 < p) (hq : 0 < q)
    (hne : b ^ 2 - a ^ 2 ≠ 0) :
    (p * a ^ 2 - q * b ^ 2) / (b ^ 2 - a ^ 2) - (p - q) * a ^ 2 * b ^ 2 / (b ^ 2 - a ^ 2) / a ^ 2 = -p := by
  field_simp
  ring

/-- The radial stress A − B/r², with A = (p·a² − q·b²)/(b² − a²) and B = (p − q)·a²·b²/(b² − a²), equals −q at the outer radius b. -/
theorem lame_radial_stress_at_outer_radius (a b p q : ℝ) (ha : 0 < a) (hb : 0 < b) (hp : 0 < p) (hq : 0 < q)
    (hne : b ^ 2 - a ^ 2 ≠ 0) :
    (p * a ^ 2 - q * b ^ 2) / (b ^ 2 - a ^ 2) - (p - q) * a ^ 2 * b ^ 2 / (b ^ 2 - a ^ 2) / b ^ 2 = -q := by
  field_simp
  ring

/-- For three tensile principal stresses, the energy density times twice Young's modulus equals the square of t0 − nu·(s1 + q1), plus (1 − nu²) times the square of s1 + q1, minus 2(1 + nu)·s1·q1. -/
theorem energy_density_regrouped_for_tensile_stresses (nu t0 s1 q1 : ℝ) (hnu : 0 < nu) (ht0 : 0 < t0) (hs1 : 0 < s1) (hq1 : 0 < q1) :
    s1 ^ 2 + q1 ^ 2 + t0 ^ 2 - 2 * nu * (s1 * q1 + q1 * t0 + t0 * s1) = (t0 - nu * (s1 + q1)) ^ 2 + (1 - nu ^ 2) * (s1 + q1) ^ 2 - 2 * (1 + nu) * s1 * q1 := by
  ring

end RadialStressInAPressurisedThick
